import Mathlib

/-!
# Dresselhaus term of a quantum well to first order in an in-plane magnetic field

An electron of charge −e sits at the bottom of the lowest subband of a [001] quantum well in an in-plane magnetic field. In the Dresselhaus spin-orbit term, divided by its coefficient γ, the Pauli matrix σ_x is multiplied by K_x(K_y² − k_z²) and σ_y by K_y(k_z² − K_x²), where K_x and K_y are the in-plane components of the kinetic wave vector. Bx and By are the field components along [100] and [010] times e/ħ, and b is a dimensionless factor that scales the field. The coordinate z along the growth direction is measured from the electron's mean position, so that K_x = b·By·z and K_y = −b·Bx·z. The number kz2 stands in for the operator k_z². Bx, By, z and kz2 are taken as positive.
-/

open Real

namespace DresselhausTermOfAQuantumWell

/-- The factor K_x(K_y² − k_z²) of σ_x has the derivative −By·z·kz2 with respect to the field scale b at b = 0. -/
theorem deriv_sigma_x_factor_at_zero_field (z Bx By kz2 : ℝ) (hz : 0 < z) (hBx : 0 < Bx) (hBy : 0 < By) (hkz2 : 0 < kz2) :
    deriv (fun b ↦ b * By * z * ((b * Bx * z) ^ 2 - kz2)) 0 = (-By) * z * kz2 := by
  have hder : HasDerivAt (fun b ↦ b * By * z * ((b * Bx * z) ^ 2 - kz2)) _ 0 :=
    (((hasDerivAt_id' _).mul_const By).mul_const z).fun_mul (((((hasDerivAt_id' _).mul_const Bx).mul_const z).fun_pow 2).sub_const kz2)
  rw [hder.deriv]
  ring

/-- The factor K_y(k_z² − K_x²) of σ_y has the derivative −Bx·z·kz2 with respect to the field scale b at b = 0. -/
theorem deriv_sigma_y_factor_at_zero_field (z Bx By kz2 : ℝ) (hz : 0 < z) (hBx : 0 < Bx) (hBy : 0 < By) (hkz2 : 0 < kz2) :
    deriv (fun b ↦ (-b) * Bx * z * (kz2 - (b * By * z) ^ 2)) 0 = (-Bx) * z * kz2 := by
  have hder : HasDerivAt (fun b ↦ (-b) * Bx * z * (kz2 - (b * By * z) ^ 2)) _ 0 :=
    (((hasDerivAt_id' _).fun_neg.mul_const Bx).mul_const z).fun_mul (((((hasDerivAt_id' _).mul_const By).mul_const z).fun_pow 2).const_sub kz2)
  rw [hder.deriv]
  ring

end DresselhausTermOfAQuantumWell
